import Mathlib

/-!
# Al fraction of a Ti₁₋ₓAlₓN film under unequal growth-rate sensitivities

A model Ti₁₋ₓAlₓN film grows by chemical vapour deposition through independent, steady, irreversible, first-order Arrhenius channels. The Al and Ti incorporation rates p, q (changes dp, dq) give the Al fraction x = p/(p+q). en1, en2 are the Al and Ti activation energies, Rg the gas constant, t the surface temperature, xs the fraction at t. In the reference state, at temperature tr, the fraction is y; it becomes xu when p/q is multiplied by exp(u). Also, w = (t−tr)/tr and aa = (en1−en2)/(Rg·tr).

Without transport limitation, surface concentrations are temperature-independent, and k1, k2 are the Al and Ti Arrhenius prefactors times these concentrations. With transport in series, the Al precursor's mass-transfer coefficient hm and bulk concentration Cb are temperature-independent; k1 is then the Al rate constant in the flux balance, and its Arrhenius prefactor in the apparent activation energy.
-/

open Real

namespace AlFractionOfATiAl

/-- The differential of the Al fraction x = p/(p+q) is x(1−x) times the difference dp/p − dq/q between the relative changes of the Al and Ti rates. -/
theorem al_fraction_differential (p q dp dq : ℝ) (hp : 0 < p) (hq : 0 < q) :
    deriv (fun p ↦ p / (p + q)) p * dp + deriv (fun q ↦ p / (p + q)) q * dq = p / (p + q) * (1 - p / (p + q)) * (dp / p - dq / q) := by
  have hder1 : HasDerivAt (fun p ↦ p / (p + q)) _ p :=
    (hasDerivAt_id' _).fun_div ((hasDerivAt_id' _).add_const q) (by positivity)
  have hder2 : HasDerivAt (fun q ↦ p / (p + q)) _ q :=
    (hasDerivAt_const _ p).fun_div ((hasDerivAt_id' _).const_add p) (by positivity)
  rw [hder1.deriv, hder2.deriv]
  field_simp
  ring

/-- The differential of the logarithm of the total rate p+q is the mean of the relative changes dp/p and dq/q, weighted by the Al fraction x and the Ti fraction 1−x. -/
theorem log_total_rate_differential_is_weighted_mean (p q dp dq : ℝ) (hp : 0 < p) (hq : 0 < q) :
    deriv (fun p ↦ log (p + q)) p * dp + deriv (fun q ↦ log (p + q)) q * dq = p / (p + q) * dp / p + (1 - p / (p + q)) * dq / q := by
  have hder1 : HasDerivAt (fun p ↦ log (p + q)) _ p :=
    ((hasDerivAt_id' _).add_const q).log (by positivity)
  have hder2 : HasDerivAt (fun q ↦ log (p + q)) _ q :=
    ((hasDerivAt_id' _).const_add p).log (by positivity)
  rw [hder1.deriv, hder2.deriv]
  field_simp
  ring

/-- For two Arrhenius channels at fixed surface concentrations, the derivative of the Al fraction with respect to temperature is xs(1−xs)(en1−en2)/(Rg·t²). -/
theorem al_fraction_temperature_derivative (t Rg en1 en2 k1 k2 xs : ℝ) (ht : 0 < t) (hRg : 0 < Rg) (hen1 : 0 < en1) (hen2 : 0 < en2)
    (hk1 : 0 < k1) (hk2 : 0 < k2)
    (exs : xs = k1 * exp ((-en1) / (Rg * t)) / (k1 * exp ((-en1) / (Rg * t)) + k2 * exp ((-en2) / (Rg * t)))) :
    deriv (fun t ↦ k1 * exp ((-en1) / (Rg * t)) / (k1 * exp ((-en1) / (Rg * t)) + k2 * exp ((-en2) / (Rg * t)))) t = xs * (1 - xs) * (en1 - en2) / (Rg * t ^ 2) := by
  subst exs
  have hder : HasDerivAt (fun t ↦ k1 * exp ((-en1) / (Rg * t)) / (k1 * exp ((-en1) / (Rg * t)) + k2 * exp ((-en2) / (Rg * t)))) _ t :=
    (((hasDerivAt_const _ (-en1)).fun_div ((hasDerivAt_id' _).const_mul Rg) (by positivity)).exp.const_mul k1).fun_div ((((hasDerivAt_const _ (-en1)).fun_div ((hasDerivAt_id' _).const_mul Rg) (by positivity)).exp.const_mul k1).fun_add (((hasDerivAt_const _ (-en2)).fun_div ((hasDerivAt_id' _).const_mul Rg) (by positivity)).exp.const_mul k2)) (by positivity)
  rw [hder.deriv]
  field_simp
  ring

/-- The Al fraction xu = y + y(1−y)(exp(u)−1)/(1+y(exp(u)−1)) has derivative xu(1−xu) with respect to u, the change in the logarithm of the Al-to-Ti rate ratio. -/
theorem al_fraction_derivative_in_log_rate_ratio (u y xu : ℝ) (hy : 0 < y) (hne : 1 + y * (exp u - 1) ≠ 0)
    (exu : xu = y + y * (1 - y) * (exp u - 1) / (1 + y * (exp u - 1))) :
    deriv (fun u ↦ y + y * (1 - y) * (exp u - 1) / (1 + y * (exp u - 1))) u = xu * (1 - xu) := by
  subst exu
  have hder : HasDerivAt (fun u ↦ y + y * (1 - y) * (exp u - 1) / (1 + y * (exp u - 1))) _ u :=
    ((((hasDerivAt_id' _).exp.sub_const 1).const_mul (y * (1 - y))).fun_div ((((hasDerivAt_id' _).exp.sub_const 1).const_mul y).const_add 1) hne).const_add y
  rw [hder.deriv]
  field_simp
  ring

/-- The product y(1−y) of the Al and Ti fractions equals 1/4 minus the square of y − 1/2. -/
theorem fraction_product_eq_quarter_minus_square (y : ℝ) (hy : 0 < y) :
    y * (1 - y) = 1 / 4 - (y - 1 / 2) ^ 2 := by
  ring

/-- At the temperature t = tr(1+w), the thermal shift (en1−en2)/Rg · (1/tr − 1/t) of the logarithm of the rate ratio equals (en1−en2)/(Rg·tr) times w/(1+w). -/
theorem log_rate_ratio_shift_for_temperature_error (tr Rg en1 en2 w : ℝ) (htr : 0 < tr) (hRg : 0 < Rg) (hen1 : 0 < en1) (hen2 : 0 < en2)
    (hne : tr * (1 + w) ≠ 0) (hne1 : 1 + w ≠ 0) :
    (en1 - en2) / Rg * (1 / tr - 1 / (tr * (1 + w))) = (en1 - en2) / (Rg * tr) * w / (1 + w) := by
  field_simp
  ring

/-- For a pure temperature error, with u = aa·w/(1+w), the derivative of the Al fraction with respect to the relative temperature error w is y(1−y)·aa at w = 0. -/
theorem al_fraction_slope_at_reference_temperature (aa y : ℝ) (hy : 0 < y) (hne : 1 - y + y * exp (aa * 0 / (1 + 0)) ≠ 0) :
    deriv (fun w ↦ y * exp (aa * w / (1 + w)) / (1 - y + y * exp (aa * w / (1 + w)))) 0 = y * (1 - y) * aa := by
  have hder : HasDerivAt (fun w ↦ y * exp (aa * w / (1 + w)) / (1 - y + y * exp (aa * w / (1 + w)))) _ 0 :=
    ((((hasDerivAt_id' _).const_mul aa).fun_div ((hasDerivAt_id' _).const_add 1) (by positivity)).exp.const_mul y).fun_div (((((hasDerivAt_id' _).const_mul aa).fun_div ((hasDerivAt_id' _).const_add 1) (by positivity)).exp.const_mul y).const_add (1 - y)) (by positivity)
  rw [hder.deriv]
  simp
  ring

/-- With rate constant k1 and Damköhler number k1/hm, the transport flux at the surface concentration Cb/(1+k1/hm) equals the first-order reaction rate k1·Cb/(1+k1/hm). -/
theorem transport_flux_balances_surface_reaction (k1 hm Cb : ℝ) (hk1 : 0 < k1) (hhm : 0 < hm) (hCb : 0 < Cb) :
    hm * (Cb - Cb / (1 + k1 / hm)) = k1 * Cb / (1 + k1 / hm) := by
  field_simp
  ring

/-- For transport in series with a reaction of rate constant k = k1·exp(−en1/(Rg·t)), the apparent activation energy, Rg·t² times the temperature derivative of the logarithm of the rate k·Cb/(1+k/hm), equals en1/(1+k/hm). Here k/hm is the Damköhler number. -/
theorem apparent_activation_energy_with_transport (t Rg en1 k1 hm Cb : ℝ) (ht : 0 < t) (hRg : 0 < Rg) (hen1 : 0 < en1) (hk1 : 0 < k1)
    (hhm : 0 < hm) (hCb : 0 < Cb) :
    Rg * t ^ 2 * deriv (fun t ↦ log (k1 * exp ((-en1) / (Rg * t)) * Cb / (1 + k1 * exp ((-en1) / (Rg * t)) / hm))) t = en1 / (1 + k1 * exp ((-en1) / (Rg * t)) / hm) := by
  have hder : HasDerivAt (fun t ↦ log (k1 * exp ((-en1) / (Rg * t)) * Cb / (1 + k1 * exp ((-en1) / (Rg * t)) / hm))) _ t :=
    (((((hasDerivAt_const _ (-en1)).fun_div ((hasDerivAt_id' _).const_mul Rg) (by positivity)).exp.const_mul k1).mul_const Cb).fun_div (((((hasDerivAt_const _ (-en1)).fun_div ((hasDerivAt_id' _).const_mul Rg) (by positivity)).exp.const_mul k1).div_const hm).const_add 1) (by positivity)).log (by positivity)
  rw [hder.deriv]
  field_simp
  ring

end AlFractionOfATiAl
